import Mathlib

/-!
# Biaxial modulus of a textured cubic film

A linearly elastic cubic film with elastic constants C₁₁, C₁₂, C₄₄ has a traction-free surface and a uniform equibiaxial in-plane strain ε. Its in-plane stress is Mε, where M is the biaxial modulus. For (001) texture, zero normal stress gives M = C₁₁ + C₁₂ − 2C₁₂²/C₁₁. For (111) texture it gives M = 6BG/(B + 4G), with B = C₁₁ + 2C₁₂ (three times the bulk modulus) and shear modulus G = C₄₄. These expressions are taken as premises.

In the first theorem, x is C₁₁ and y is C₁₂, so x + 2y is B and (x − y)/2 is the shear modulus C′. In the second theorem, x is B and z is G.
-/

open Real

namespace BiaxialModulusOfATexturedCubic

/-- For positive C₁₁ and C₁₂ and nonzero B + 4C′, the (001) biaxial modulus C₁₁ + C₁₂ − 2C₁₂²/C₁₁ equals 6BC′/(B + 4C′), where B = C₁₁ + 2C₁₂ and C′ = (C₁₁ − C₁₂)/2. -/
theorem biaxial_modulus_001_in_terms_of_shear_modulus (x y : ℝ) (hx : 0 < x) (hy : 0 < y) (hne : x + 2 * y + 4 * (x - y) / 2 ≠ 0) :
    x + y - 2 * y ^ 2 / x = 6 * (x + 2 * y) * ((x - y) / 2) / (x + 2 * y + 4 * (x - y) / 2) := by
  grind

/-- For positive B and G, the derivative of the biaxial modulus 6BG/(B + 4G) with respect to the shear modulus G, at fixed B, is 6B²/(B + 4G)². -/
theorem deriv_biaxial_modulus_wrt_shear_modulus (x z : ℝ) (hx : 0 < x) (hz : 0 < z) :
    deriv (fun z ↦ 6 * x * z / (x + 4 * z)) z = 6 * x ^ 2 / (x + 4 * z) ^ 2 := by
  have hder : HasDerivAt (fun z ↦ 6 * x * z / (x + 4 * z)) _ z :=
    ((hasDerivAt_id' _).const_mul (6 * x)).fun_div (((hasDerivAt_id' _).const_mul 4).const_add x) (by positivity)
  rw [hder.deriv]
  ring

end BiaxialModulusOfATexturedCubic
